import Mathlib

/-!
# Isotopic exchange of water on the hexaaqua aluminium ion

Labelled oxygen spreads between free water and the water bound in Al(H₂O)₆³⁺, at chemical equilibrium in a closed system, with well-mixed pools and no isotope effect.

For ligands exchanging one at a time, p0 to p6 are the fractions of ions with 0 to 6 labelled ligands, and d0 to d6 are their time derivatives. k is the probability per unit time that a given ligand is replaced by free water, and y is the labelled fraction of free water.

For the two pools, a and b are the concentrations of exchangeable oxygen atoms in bound and free water, and G is the concentration of atoms crossing per unit time in each direction. The labelled fractions of bound and free water are xi and yi at the start, xt and yt at time t. zf is their common equilibrium value, and lam = G(a + b)/(ab) is the relaxation rate.
-/

open Real

namespace IsotopicExchangeOfWaterOnThe

/-- The fractions of ions with one to six labelled ligands together grow exactly as fast as the fraction with none declines. The sum of all seven fractions therefore has zero rate of change. -/
theorem ion_fractions_sum_rate_zero (k y p0 p1 p2 p3 p4 p5 p6 d0 d1 d2 d3 d4 d5 d6 : ℝ) (hk : 0 < k) (hy : 0 < y)
    (hp0 : 0 < p0) (hp1 : 0 < p1) (hp2 : 0 < p2) (hp3 : 0 < p3) (hp4 : 0 < p4) (hp5 : 0 < p5)
    (hp6 : 0 < p6) (ed0 : d0 = k * (1 - y) * p1 - k * 6 * y * p0)
    (ed1 : d1 = k * 2 * (1 - y) * p2 + k * 6 * y * p0 - k * (1 * (1 - y) + 5 * y) * p1)
    (ed2 : d2 = k * 3 * (1 - y) * p3 + k * 5 * y * p1 - k * (2 * (1 - y) + 4 * y) * p2)
    (ed3 : d3 = k * 4 * (1 - y) * p4 + k * 4 * y * p2 - k * (3 * (1 - y) + 3 * y) * p3)
    (ed4 : d4 = k * 5 * (1 - y) * p5 + k * 3 * y * p3 - k * (4 * (1 - y) + 2 * y) * p4)
    (ed5 : d5 = k * 6 * (1 - y) * p6 + k * 2 * y * p4 - k * (5 * (1 - y) + 1 * y) * p5)
    (ed6 : d6 = k * 1 * y * p5 - k * 6 * (1 - y) * p6) :
    d1 + d2 + d3 + d4 + d5 + d6 = -d0 := by
  subst ed6 ed5 ed4 ed3 ed2 ed1 ed0
  ring

/-- The mean number of labelled ligands per ion changes at k times the difference between 6y, multiplied by the sum of the ion fractions, and the mean number itself. -/
theorem mean_labelled_ligands_rate (k y p0 p1 p2 p3 p4 p5 p6 d1 d2 d3 d4 d5 d6 : ℝ) (hk : 0 < k) (hy : 0 < y) (hp0 : 0 < p0)
    (hp1 : 0 < p1) (hp2 : 0 < p2) (hp3 : 0 < p3) (hp4 : 0 < p4) (hp5 : 0 < p5) (hp6 : 0 < p6)
    (ed1 : d1 = k * 2 * (1 - y) * p2 + k * 6 * y * p0 - k * (1 * (1 - y) + 5 * y) * p1)
    (ed2 : d2 = k * 3 * (1 - y) * p3 + k * 5 * y * p1 - k * (2 * (1 - y) + 4 * y) * p2)
    (ed3 : d3 = k * 4 * (1 - y) * p4 + k * 4 * y * p2 - k * (3 * (1 - y) + 3 * y) * p3)
    (ed4 : d4 = k * 5 * (1 - y) * p5 + k * 3 * y * p3 - k * (4 * (1 - y) + 2 * y) * p4)
    (ed5 : d5 = k * 6 * (1 - y) * p6 + k * 2 * y * p4 - k * (5 * (1 - y) + 1 * y) * p5)
    (ed6 : d6 = k * 1 * y * p5 - k * 6 * (1 - y) * p6) :
    d1 + 2 * d2 + 3 * d3 + 4 * d4 + 5 * d5 + 6 * d6 = k * (6 * y * (p0 + p1 + p2 + p3 + p4 + p5 + p6) - (p1 + 2 * p2 + 3 * p3 + 4 * p4 + 5 * p5 + 6 * p6)) := by
  subst ed6 ed5 ed4 ed3 ed2 ed1
  ring

/-- The exponential formula for the labelled fraction of bound water satisfies the label balance of that pool: a times its time derivative equals G(yt − xt). -/
theorem bound_water_label_balance (a b G t xi yi lam zf xt yt : ℝ) (ha : 0 < a) (hb : 0 < b) (hG : 0 < G) (ht : 0 < t)
    (hxi : 0 < xi) (hyi : 0 < yi) (elam : lam = G * (a + b) / (a * b))
    (ezf : zf = (a * xi + b * yi) / (a + b)) (ext : xt = zf + (xi - zf) * exp ((-lam) * t))
    (eyt : yt = ((a + b) * zf - a * xt) / b) :
    a * deriv (fun t ↦ (a * xi + b * yi) / (a + b) + (xi - (a * xi + b * yi) / (a + b)) * exp ((-(G * (a + b) / (a * b))) * t)) t = G * (yt - xt) := by
  subst eyt ext ezf elam
  have hder : HasDerivAt (fun t ↦ (a * xi + b * yi) / (a + b) + (xi - (a * xi + b * yi) / (a + b)) * exp ((-(G * (a + b) / (a * b))) * t)) _ t :=
    (((hasDerivAt_id' _).const_mul (-(G * (a + b) / (a * b)))).exp.const_mul (xi - (a * xi + b * yi) / (a + b))).const_add ((a * xi + b * yi) / (a + b))
  rw [hder.deriv]
  field_simp
  ring

/-- The labelled fraction of free water, obtained from the exponential formula for bound water and the conservation of label, satisfies its own balance: b times its time derivative equals G(xt − yt). -/
theorem free_water_label_balance (a b G t xi yi lam zf xt yt : ℝ) (ha : 0 < a) (hb : 0 < b) (hG : 0 < G) (ht : 0 < t)
    (hxi : 0 < xi) (hyi : 0 < yi) (elam : lam = G * (a + b) / (a * b))
    (ezf : zf = (a * xi + b * yi) / (a + b)) (ext : xt = zf + (xi - zf) * exp ((-lam) * t))
    (eyt : yt = ((a + b) * zf - a * xt) / b) :
    b * deriv (fun t ↦ ((a + b) * ((a * xi + b * yi) / (a + b)) - a * ((a * xi + b * yi) / (a + b) + (xi - (a * xi + b * yi) / (a + b)) * exp ((-(G * (a + b) / (a * b))) * t))) / b) t = G * (xt - yt) := by
  subst eyt ext ezf elam
  have hder : HasDerivAt (fun t ↦ ((a + b) * ((a * xi + b * yi) / (a + b)) - a * ((a * xi + b * yi) / (a + b) + (xi - (a * xi + b * yi) / (a + b)) * exp ((-(G * (a + b) / (a * b))) * t))) / b) _ t :=
    ((((((hasDerivAt_id' _).const_mul (-(G * (a + b) / (a * b)))).exp.const_mul (xi - (a * xi + b * yi) / (a + b))).const_add ((a * xi + b * yi) / (a + b))).const_mul a).const_sub ((a + b) * ((a * xi + b * yi) / (a + b)))).div_const b
  rw [hder.deriv]
  field_simp
  ring

/-- At time zero, the exponential formula for the labelled fraction of bound water gives the starting fraction xi. -/
theorem bound_water_label_initial_value (a b G xi yi : ℝ) (ha : 0 < a) (hb : 0 < b) (hG : 0 < G) (hxi : 0 < xi) (hyi : 0 < yi) :
    (a * xi + b * yi) / (a + b) + (xi - (a * xi + b * yi) / (a + b)) * exp ((-(G * (a + b) / (a * b))) * 0) = xi := by
  norm_num

end IsotopicExchangeOfWaterOnThe
